import Mathlib

/-!
# Preston's Law from Archard's Wear Law, and the Sliding Speed on a Rotating Pad

A flat film on a wafer slides against a pad and is worn according to Archard's law: the worn volume is sK · load · path length / sH. Here sK is the dimensionless wear constant and sH the hardness of the worn material. The nominal pressure sP and the sliding speed sV are constant, sA is the nominal contact area and st the time, so the load is sP·sA and the path length sV·st.

For the sliding speed, pad and wafer turn in the same sense with the same angular velocity w about fixed parallel axes a distance sb apart. The origin is on the pad axis and the wafer centre at (sb, 0). A film point at distance rho from the wafer centre, with phase angle phi at time zero, has the coordinates px and py. Its velocity minus that of the pad material beneath it has the components ux and uy.
-/

open Real

namespace PrestonSLawFromArchardS

/-- The time derivative of the worn volume, divided by the nominal contact area, equals the Preston coefficient sK/sH times pressure times sliding speed. -/
theorem wear_rate_per_area_eq_preston_law (sK sH sP sV sA st : ℝ) (hsK : 0 < sK) (hsH : 0 < sH) (hsP : 0 < sP) (hsV : 0 < sV)
    (hsA : 0 < sA) (hst : 0 < st) :
    deriv (fun st ↦ sK * (sP * sA) * (sV * st) / sH) st / sA = sK / sH * sP * sV := by
  have hder : HasDerivAt (fun st ↦ sK * (sP * sA) * (sV * st) / sH) _ st :=
    (((hasDerivAt_id' _).const_mul sV).const_mul (sK * (sP * sA))).div_const sH
  rw [hder.deriv]
  field_simp

/-- The y-component of the film point's velocity relative to the pad is minus the angular velocity times the distance between the axes. -/
theorem relative_velocity_y_eq_neg_angular_velocity_mul_axis_distance (st w sb rho phi px uy : ℝ) (hst : 0 < st) (hw : 0 < w) (hsb : 0 < sb) (hrho : 0 < rho)
    (hphi : 0 < phi) (epx : px = sb + rho * cos (w * st + phi))
    (euy : uy = deriv (fun st ↦ rho * sin (w * st + phi)) st - w * px) :
    uy = (-w) * sb := by
  subst euy epx
  have hder : HasDerivAt (fun st ↦ rho * sin (w * st + phi)) _ st :=
    (((hasDerivAt_id' _).const_mul w).add_const phi).sin.const_mul rho
  rw [hder.deriv]
  ring

/-- The square of the film point's sliding speed relative to the pad equals the square of the angular velocity times the square of the distance between the axes. -/
theorem sliding_speed_sq_eq_angular_velocity_sq_mul_axis_distance_sq (st w sb rho phi py ux px uy : ℝ) (hst : 0 < st) (hw : 0 < w) (hsb : 0 < sb)
    (hrho : 0 < rho) (hphi : 0 < phi) (epy : py = rho * sin (w * st + phi))
    (eux : ux = deriv (fun st ↦ sb + rho * cos (w * st + phi)) st + w * py)
    (epx : px = sb + rho * cos (w * st + phi))
    (euy : uy = deriv (fun st ↦ rho * sin (w * st + phi)) st - w * px) :
    ux ^ 2 + uy ^ 2 = w ^ 2 * sb ^ 2 := by
  subst euy epx eux epy
  have hder1 : HasDerivAt (fun st ↦ sb + rho * cos (w * st + phi)) _ st :=
    ((((hasDerivAt_id' _).const_mul w).add_const phi).cos.const_mul rho).const_add sb
  have hder2 : HasDerivAt (fun st ↦ rho * sin (w * st + phi)) _ st :=
    (((hasDerivAt_id' _).const_mul w).add_const phi).sin.const_mul rho
  rw [hder1.deriv, hder2.deriv]
  ring

end PrestonSLawFromArchardS
